import Mathlib

/-!
# Gate capacitance of a fin transistor with an air slot in its spacers

A transistor gate faces the channel through the gate dielectric and two contacts through spacers of relative permittivity k. A planar air slot, parallel to the gate sidewall, fills the fraction f of each spacer's thickness. Both paths are plane capacitors without edge fields, the spacers hold no free charge, and channel and contacts share one potential, so the capacitances add. cc is the gate-to-channel capacitance, and cs is the gate-to-contact capacitance of both solid spacers together. The slot multiplies cs by the factor 1/(1 + f(k − 1)), written rr where its form is not needed. The correct total with the slot is cc + rr·cs. The mistaken total rr·(cc + cs) applies the factor to the channel path as well.
-/

open Real

namespace GateCapacitanceOfAFinTransistor

/-- If the solid spacers contribute f(k − 1) times the channel capacitance, the mistaken total with the slot equals the channel capacitance. -/
theorem mistaken_total_eq_channel_capacitance_at_threshold (cc k f : ℝ) (hcc : 0 < cc) (hk : 0 < k) (hf : 0 < f) (hne : 1 + f * (k - 1) ≠ 0) :
    (cc + f * (k - 1) * cc) / (1 + f * (k - 1)) = cc := by
  field_simp

/-- For a slot fraction of zero, the factor for the spacer capacitance is 1. -/
theorem spacer_factor_without_slot_eq_one (k : ℝ) (hk : 0 < k) (hne : 1 + 0 * (k - 1) ≠ 0) :
    1 / (1 + 0 * (k - 1)) = 1 := by
  ring

/-- When air fills the whole spacer thickness, the factor for the spacer capacitance is 1/k. -/
theorem spacer_factor_all_air_eq_inv_permittivity (k : ℝ) (hk : 0 < k) (hne : 1 + 1 * (k - 1) ≠ 0) :
    1 / (1 + 1 * (k - 1)) = 1 / k := by
  ring

/-- The correct total exceeds the mistaken total by (1 − rr) times the channel capacitance. -/
theorem correct_sub_mistaken_total_eq_channel_term (cc cs rr : ℝ) (hcc : 0 < cc) (hcs : 0 < cs) (hrr : 0 < rr) :
    cc + rr * cs - rr * (cc + cs) = (1 - rr) * cc := by
  ring

/-- If the slot changes the correct total, the capacitance saving claimed by the mistaken total, divided by the true saving, equals the total capacitance with solid spacers divided by the solid-spacer capacitance. -/
theorem mistaken_to_true_saving_ratio (cc cs rr : ℝ) (hcc : 0 < cc) (hcs : 0 < cs) (hrr : 0 < rr)
    (hne : cc + cs - (cc + rr * cs) ≠ 0) :
    (1 - rr) * (cc + cs) / (cc + cs - (cc + rr * cs)) = (cc + cs) / cs := by
  field_simp
  ring

end GateCapacitanceOfAFinTransistor
